import Mathlib

/-!
# Coordinate scaling and the virial ratio of a two-electron atom

Electrons move about a fixed point nucleus of charge z (z = 1 for H⁻), with a nonrelativistic Coulomb Hamiltonian in atomic units. A normalized trial function has mean kinetic energy t > 0 and mean potential energy −w < 0, so its energy is t − w and its virial ratio is w/t. Multiplying all coordinates in its argument by eta > 0, with the norm preserved, is taken to give the energy eta²·t − eta·w.

For two electrons at distances r and x from the nucleus, the 1s² function with orbital exponent p is exp(−p(r + x)) up to normalization, and its scaled form is eta³·exp(−p·eta·(r + x)). Its mean kinetic and potential energies are taken as p² and −(2z − 5/8)p.
-/

open Real

namespace CoordinateScalingAndTheVirialRatio

/-- The derivative of the scaled energy eta²·t − eta·w with respect to eta vanishes at eta = w/(2t). -/
theorem scaled_energy_stationary (t w : ℝ) (ht : 0 < t) (hw : 0 < w) :
    deriv (fun eta ↦ eta ^ 2 * t - eta * w) (w / (2 * t)) = 0 := by
  have hder : HasDerivAt (fun eta ↦ eta ^ 2 * t - eta * w) _ (w / (2 * t)) :=
    (((hasDerivAt_id' _).fun_pow 2).mul_const t).fun_sub ((hasDerivAt_id' _).mul_const w)
  rw [hder.deriv]
  grind

/-- At the scale factor eta = w/(2t), the scaled energy equals −w²/(4t). -/
theorem scaled_energy_at_stationary_scale (t w : ℝ) (ht : 0 < t) (hw : 0 < w) :
    (w / (2 * t)) ^ 2 * t - w / (2 * t) * w = (-w ^ 2) / (4 * t) := by
  field_simp
  ring

/-- At the exponent p = z − 5/16, the energy p² − (2z − 5/8)p of the 1s² function equals −(z − 5/16)². -/
theorem energy_of_1s2_function_at_screened_exponent (z : ℝ) (hz : 0 < z) :
    (z - 5 / 16) ^ 2 - (2 * z - 5 / 8) * (z - 5 / 16) = -(z - 5 / 16) ^ 2 := by
  ring

/-- The derivative of the scaled 1s² function with respect to eta, at eta = 1, is 3 − p(r + x) times the unscaled function. -/
theorem scaling_derivative_of_1s2_function (r x p : ℝ) (hr : 0 < r) (hx : 0 < x) (hp : 0 < p) :
    deriv (fun eta ↦ eta ^ 3 * exp ((-p) * eta * (r + x))) 1 = (3 - p * (r + x)) * exp ((-p) * (r + x)) := by
  have hder : HasDerivAt (fun eta ↦ eta ^ 3 * exp ((-p) * eta * (r + x))) _ 1 :=
    ((hasDerivAt_id' _).fun_pow 3).fun_mul (((hasDerivAt_id' _).const_mul (-p)).mul_const (r + x)).exp
  rw [hder.deriv]
  ring

/-- The unscaled energy t − w minus the energy −w²/(4t) at the stationary scale equals t(w/t − 2)²/4, where w/t is the virial ratio. -/
theorem energy_lowering_in_terms_of_virial_ratio (t w : ℝ) (ht : 0 < t) (hw : 0 < w) :
    t - w + w ^ 2 / (4 * t) = t * (w / t - 2) ^ 2 / 4 := by
  field_simp
  ring

end CoordinateScalingAndTheVirialRatio
